import Mathlib

/-!
# Polarisation of a strained wurtzite nitride barrier in a two-site model

A wurtzite AlInGaN barrier lies coherently on relaxed InGaN, with a stress-free top surface and z along the polar axis. Each bilayer holds point charges ±qs per cell area A, with the cation a fraction w of the period above the anion, so the polarisation is P = qs·w/A. Strain gives w = ws + ga(ηxx + ηyy) + gb·ηzz and A = As(1 + ηxx)(1 + ηyy), where ws and As are the relaxed barrier's values and ga, gb are ion-shift coefficients.

The variables xx and zz are ηxx and ηzz; x is the biaxial strain ηxx = ηyy, and Pbi is the polarisation under it. Elasticity is linear: Ca = C₁₃, Cb = C₃₃, and Cc is the coefficient of x² in the elastic energy density. All these constants are assumed positive, as is x where it is a parameter.
-/

open Real

namespace PolarisationOfAStrainedWurtziteNitride

/-- At fixed biaxial strain x, the derivative of the elastic energy density with respect to ηzz, which is the stress along z, vanishes at ηzz = −2C₁₃x/C₃₃. -/
theorem elastic_energy_stationary_at_free_surface_strain (x Ca Cb Cc : ℝ) (hx : 0 < x) (hCa : 0 < Ca) (hCb : 0 < Cb) (hCc : 0 < Cc) :
    deriv (fun zz ↦ Cc * x ^ 2 + 2 * Ca * x * zz + Cb * zz ^ 2 / 2) ((-2) * Ca * x / Cb) = 0 := by
  have hder : HasDerivAt (fun zz ↦ Cc * x ^ 2 + 2 * Ca * x * zz + Cb * zz ^ 2 / 2) _ ((-2) * Ca * x / Cb) :=
    (((hasDerivAt_id' _).const_mul (2 * Ca * x)).const_add (Cc * x ^ 2)).fun_add ((((hasDerivAt_id' _).fun_pow 2).const_mul Cb).div_const 2)
  rw [hder.deriv]
  grind

/-- The improper piezoelectric constant e₃₁ = ∂P/∂ηxx at zero strain equals qs(ga − ws)/As. -/
theorem improper_e31_of_two_site_model (qs As ws ga gb : ℝ) (hqs : 0 < qs) (hAs : 0 < As) (hws : 0 < ws) (hga : 0 < ga)
    (hgb : 0 < gb) (hne : As * (1 + 0) * (1 + 0) ≠ 0) :
    deriv (fun xx ↦ qs * (ws + ga * (xx + 0) + gb * 0) / (As * (1 + xx) * (1 + 0))) 0 = qs * (ga - ws) / As := by
  have hder : HasDerivAt (fun xx ↦ qs * (ws + ga * (xx + 0) + gb * 0) / (As * (1 + xx) * (1 + 0))) _ 0 :=
    ((((((hasDerivAt_id' _).add_const 0).const_mul ga).const_add ws).add_const (gb * 0)).const_mul qs).fun_div ((((hasDerivAt_id' _).const_add 1).const_mul As).mul_const (1 + 0)) (by positivity)
  rw [hder.deriv]
  field_simp
  ring

/-- The piezoelectric constant e₃₃ = ∂P/∂ηzz at zero strain equals qs·gb/As. -/
theorem e33_of_two_site_model (qs As ws ga gb : ℝ) (hqs : 0 < qs) (hAs : 0 < As) (hws : 0 < ws) (hga : 0 < ga)
    (hgb : 0 < gb) (hne : As * (1 + 0) * (1 + 0) ≠ 0) :
    deriv (fun zz ↦ qs * (ws + ga * (0 + 0) + gb * zz) / (As * (1 + 0) * (1 + 0))) 0 = qs * gb / As := by
  have hder : HasDerivAt (fun zz ↦ qs * (ws + ga * (0 + 0) + gb * zz) / (As * (1 + 0) * (1 + 0))) _ 0 :=
    ((((hasDerivAt_id' _).const_mul gb).const_add (ws + ga * (0 + 0))).const_mul qs).div_const (As * (1 + 0) * (1 + 0))
  rw [hder.deriv]
  ring

/-- With ηxx = ηyy = x and ηzz = −2C₁₃x/C₃₃, the polarisation is qs(ws + 2kx)/(As(1 + x)²), where k = ga − gb·C₁₃/C₃₃. -/
theorem polarisation_under_biaxial_strain_with_free_surface (x qs As ws ga gb Ca Cb Pbi : ℝ) (hx : 0 < x) (hqs : 0 < qs) (hAs : 0 < As)
    (hws : 0 < ws) (hga : 0 < ga) (hgb : 0 < gb) (hCa : 0 < Ca) (hCb : 0 < Cb)
    (ePbi : Pbi = qs * (ws + ga * (x + x) + gb * ((-2) * Ca * x / Cb)) / (As * (1 + x) * (1 + x))) :
    Pbi = qs * (ws + 2 * (ga - gb * Ca / Cb) * x) / (As * (1 + x) ^ 2) := by
  subst ePbi
  ring

/-- With ηzz = −2C₁₃x/C₃₃, the derivative of the polarisation with respect to the biaxial strain x at x = 0 is 2(e₃₁ − e₃₃C₁₃/C₃₃), where e₃₁ = qs(ga − ws)/As and e₃₃ = qs·gb/As. -/
theorem polarisation_slope_under_biaxial_strain (qs As ws ga gb Ca Cb : ℝ) (hqs : 0 < qs) (hAs : 0 < As) (hws : 0 < ws) (hga : 0 < ga)
    (hgb : 0 < gb) (hCa : 0 < Ca) (hCb : 0 < Cb) (hne : As * (1 + 0) * (1 + 0) ≠ 0) :
    deriv (fun x ↦ qs * (ws + ga * (x + x) + gb * ((-2) * Ca * x / Cb)) / (As * (1 + x) * (1 + x))) 0 = 2 * (qs * (ga - ws) / As - qs * gb / As * Ca / Cb) := by
  have hder : HasDerivAt (fun x ↦ qs * (ws + ga * (x + x) + gb * ((-2) * Ca * x / Cb)) / (As * (1 + x) * (1 + x))) _ 0 :=
    ((((((hasDerivAt_id' _).fun_add (hasDerivAt_id' _)).const_mul ga).const_add ws).fun_add ((((hasDerivAt_id' _).const_mul ((-2) * Ca)).div_const Cb).const_mul gb)).const_mul qs).fun_div ((((hasDerivAt_id' _).const_add 1).const_mul As).fun_mul ((hasDerivAt_id' _).const_add 1)) (by positivity)
  rw [hder.deriv]
  field_simp
  ring

end PolarisationOfAStrainedWurtziteNitride
